import Mathlib

/-!
# Steps toward the exchange-correlation kernel of the weighted density approximation

A uniform, unpolarised electron gas of density n carries a weak static wave u of wave number q. An electron's hole is ρ·G(s,m), with ρ the density, s the distance and m the weighted density, fixed by the sum rule: the hole's integral S equals −1. Ĝ(q,m) and A(q,m) are Fourier transforms of G and G/s; w = −mĜ, with w(0,m) = 1.

At m = n: w0, w1, w2 are w(q,m) and its first and second m-derivatives; Az, Az1, Az2 likewise for A(0,m); Aq, Aq1 are A(q,m) and its m-derivative; Gq1 is ∂Ĝ(q,m)/∂m.

The sum rule's Lagrange multiplier is lam0 + dlam·u to first order. The kernel fxc is the exchange-correlation potential's change per unit u, with parts T1 (local term), T2 (Coulomb term), T3 (multiplier change) and T4 (hole change at fixed multiplier). Formulas for these quantities enter as hypotheses. Units are atomic.
-/

open Real

namespace StepsTowardTheExchangeCorrelationKernel

/-- With w replaced by its second-order Taylor polynomial about n, the derivative of Ĝ = −w/m with respect to m at m = n is Gq1 = w0/n² − w1/n. -/
theorem hole_transform_density_derivative (n w0 w1 w2 Gq1 : ℝ) (hn : 0 < n) (eGq1 : Gq1 = w0 / n ^ 2 - w1 / n) :
    deriv (fun m ↦ (-(w0 + w1 * (m - n) + w2 * (m - n) ^ 2 / 2)) / m) n = Gq1 := by
  subst eGq1
  have hder : HasDerivAt (fun m ↦ (-(w0 + w1 * (m - n) + w2 * (m - n) ^ 2 / 2)) / m) _ n :=
    (((((hasDerivAt_id' _).sub_const n).const_mul w1).const_add w0).fun_add (((((hasDerivAt_id' _).sub_const n).fun_pow 2).const_mul w2).div_const 2)).fun_neg.fun_div (hasDerivAt_id' _) (by positivity)
  rw [hder.deriv]
  field_simp
  ring

/-- At u = 0, the hole's integral S = −(n + u·w)/m has derivative 1/n with respect to m at m = n. -/
theorem hole_integral_derivative_in_uniform_gas (n w0 w1 w2 : ℝ) (hn : 0 < n) (hne : n + w0 * 0 ≠ 0) :
    deriv (fun m ↦ (-(n + 0 * (w0 + w1 * (m - n) + w2 * (m - n) ^ 2 / 2))) / m) (n + w0 * 0) = 1 / n := by
  have hder : HasDerivAt (fun m ↦ (-(n + 0 * (w0 + w1 * (m - n) + w2 * (m - n) ^ 2 / 2))) / m) _ (n + w0 * 0) :=
    (((((((hasDerivAt_id' _).sub_const n).const_mul w1).const_add w0).fun_add (((((hasDerivAt_id' _).sub_const n).fun_pow 2).const_mul w2).div_const 2)).const_mul 0).const_add n).fun_neg.fun_div (hasDerivAt_id' _) (by positivity)
  rw [hder.deriv]
  grind

/-- With A(0,m) replaced by its second-order Taylor polynomial about n, the uniform gas's exchange-correlation energy per volume, m²·A(0,m)/2, has derivative n·Az + lam0/n at m = n, where lam0 = n³·Az1/2. -/
theorem energy_density_derivative_in_terms_of_multiplier (n Az Az1 Az2 lam0 : ℝ) (hn : 0 < n) (elam0 : lam0 = n ^ 3 * Az1 / 2) :
    deriv (fun m ↦ m ^ 2 * (Az + Az1 * (m - n) + Az2 * (m - n) ^ 2 / 2) / 2) n = n * Az + lam0 / n := by
  subst elam0
  have hder : HasDerivAt (fun m ↦ m ^ 2 * (Az + Az1 * (m - n) + Az2 * (m - n) ^ 2 / 2) / 2) _ n :=
    (((hasDerivAt_id' _).fun_pow 2).fun_mul (((((hasDerivAt_id' _).sub_const n).const_mul Az1).const_add Az).fun_add (((((hasDerivAt_id' _).sub_const n).fun_pow 2).const_mul Az2).div_const 2))).div_const 2
  rw [hder.deriv]
  field_simp
  ring

/-- Given the multiplier's change per unit u, dlam = n²(Az1 + Aq1 + n·Az2·w0 + Az1·w0 + n·Az1·w1)/2, the product w0·dlam/n equals T3 = n·w0·(Az1 + Aq1)/2 + n²·Az2·w0²/2 + n·Az1·w0²/2 + n²·Az1·w0·w1/2. -/
theorem multiplier_change_term_expanded (n w0 w1 Az1 Az2 Aq1 T3 dlam : ℝ) (hn : 0 < n)
    (eT3 : T3 = n * w0 * (Az1 + Aq1) / 2 + n ^ 2 * Az2 * w0 ^ 2 / 2 + n * Az1 * w0 ^ 2 / 2 + n ^ 2 * Az1 * w0 * w1 / 2)
    (edlam : dlam = n ^ 2 * (Az1 + Aq1 + n * Az2 * w0 + Az1 * w0 + n * Az1 * w1) / 2) :
    w0 * dlam / n = T3 := by
  subst edlam eT3
  field_simp

/-- Given lam0 = n³·Az1/2 and Gq1 = w0/n² − w1/n, the product −lam0·Gq1·w0 equals T4 = −n·Az1·w0²/2 + n²·Az1·w0·w1/2. -/
theorem hole_change_term_expanded (n w0 w1 Az1 Gq1 T4 lam0 : ℝ) (hn : 0 < n) (eGq1 : Gq1 = w0 / n ^ 2 - w1 / n)
    (eT4 : T4 = (-n) * Az1 * w0 ^ 2 / 2 + n ^ 2 * Az1 * w0 * w1 / 2)
    (elam0 : lam0 = n ^ 3 * Az1 / 2) :
    (-lam0) * Gq1 * w0 = T4 := by
  subst elam0 eT4 eGq1
  field_simp
  ring

/-- The given expressions for T1, T2, T3 and T4 add up to the kernel formula fxc = Aq + n·w0·(Az1 + Aq1) + n²·Az1·w0·w1 + n²·Az2·w0²/2. -/
theorem four_parts_sum_to_kernel (n w0 w1 Az1 Az2 Aq Aq1 T1 T2 T3 T4 fxc : ℝ) (hn : 0 < n)
    (eT1 : T1 = (Aq + n * Az1 * w0) / 2) (eT2 : T2 = (Aq + n * Aq1 * w0) / 2)
    (eT3 : T3 = n * w0 * (Az1 + Aq1) / 2 + n ^ 2 * Az2 * w0 ^ 2 / 2 + n * Az1 * w0 ^ 2 / 2 + n ^ 2 * Az1 * w0 * w1 / 2)
    (eT4 : T4 = (-n) * Az1 * w0 ^ 2 / 2 + n ^ 2 * Az1 * w0 * w1 / 2)
    (efxc : fxc = Aq + n * w0 * (Az1 + Aq1) + n ^ 2 * Az1 * w0 * w1 + n ^ 2 * Az2 * w0 ^ 2 / 2) :
    T1 + T2 + T3 + T4 = fxc := by
  subst efxc eT4 eT3 eT2 eT1
  ring

end StepsTowardTheExchangeCorrelationKernel
